import Mathlib

/-!
# Bond coupling in a wurtzite model under an axial optical displacement

In a model of the wurtzite structure, each atom carries one s-like orbital, and nearest neighbours are coupled with a strength proportional to the inverse square of their distance. A cation has one axial anion neighbour above it, at distance la at rest, and three lateral ones, at horizontal distance rr and at depth hs below it. The squared lateral bond length at rest is therefore rr² + hs². All anions move by w relative to the cations along the direction from a cation to its axial neighbour, so that the axial length becomes la + w and the depth hs − w. The function differentiated with respect to w is the sum of the magnitudes of the four couplings, in units of the magnitude of one lateral coupling at rest.
-/

open Real

namespace BondCouplingInAWurtziteModel

/-- The derivative of the coupling sum with respect to the axial displacement, taken at zero displacement, is 2(3·hs/s² − s²/la³), where s² = rr² + hs² is the squared lateral bond length at rest. -/
theorem deriv_coupling_sum_at_rest (la rr hs : ℝ) (hla : 0 < la) (hrr : 0 < rr) (hhs : 0 < hs) (hne : (la + 0) ^ 2 ≠ 0)
    (hne1 : rr ^ 2 + (hs - 0) ^ 2 ≠ 0) :
    deriv (fun w ↦ (rr ^ 2 + hs ^ 2) * (1 / (la + w) ^ 2 + 3 / (rr ^ 2 + (hs - w) ^ 2))) 0 = 2 * (3 * hs / (rr ^ 2 + hs ^ 2) - (rr ^ 2 + hs ^ 2) / la ^ 3) := by
  have hder : HasDerivAt (fun w ↦ (rr ^ 2 + hs ^ 2) * (1 / (la + w) ^ 2 + 3 / (rr ^ 2 + (hs - w) ^ 2))) _ 0 :=
    (((hasDerivAt_const _ 1).fun_div (((hasDerivAt_id' _).const_add la).fun_pow 2) (by positivity)).fun_add ((hasDerivAt_const _ 3).fun_div ((((hasDerivAt_id' _).const_sub hs).fun_pow 2).const_add (rr ^ 2)) (by positivity))).const_mul (rr ^ 2 + hs ^ 2)
  rw [hder.deriv]
  field_simp
  ring

/-- For regular tetrahedral bonds, with rr = la·√8/3 and hs = la/3, the derivative of the coupling sum with respect to the axial displacement is zero at zero displacement. -/
theorem deriv_coupling_sum_regular_tetrahedron_eq_zero (la : ℝ) (hla : 0 < la) (hne : (la + 0) ^ 2 ≠ 0)
    (hne1 : (la * √8 / 3) ^ 2 + (la / 3 - 0) ^ 2 ≠ 0) :
    deriv (fun w ↦ ((la * √8 / 3) ^ 2 + (la / 3) ^ 2) * (1 / (la + w) ^ 2 + 3 / ((la * √8 / 3) ^ 2 + (la / 3 - w) ^ 2))) 0 = 0 := by
  have hder : HasDerivAt (fun w ↦ ((la * √8 / 3) ^ 2 + (la / 3) ^ 2) * (1 / (la + w) ^ 2 + 3 / ((la * √8 / 3) ^ 2 + (la / 3 - w) ^ 2))) _ 0 :=
    (((hasDerivAt_const _ 1).fun_div (((hasDerivAt_id' _).const_add la).fun_pow 2) (by positivity)).fun_add ((hasDerivAt_const _ 3).fun_div ((((hasDerivAt_id' _).const_sub (la / 3)).fun_pow 2).const_add ((la * √8 / 3) ^ 2)) (by positivity))).const_mul ((la * √8 / 3) ^ 2 + (la / 3) ^ 2)
  rw [hder.deriv]
  field_simp
  rw [Real.sq_sqrt (by positivity)]
  ring

end BondCouplingInAWurtziteModel
